import Mathlib

/-!
# Bound and mobile charge in a parabolically graded AlGaN channel

An AlGaN layer of thickness D lies on a buffer of composition 0, with a gate on top. At height z above the buffer the composition is xg = xm (z/D)², where xm is its value at the top. The zero-field polarisation along z, which points from buffer to gate, is Pzero − a x − b x² at composition x. Its bound volume charge density at z is rhog.

The gate has emptied the top of the layer over the depletion length W, and s = 1 − W/D is the undepleted fraction of the thickness. The layer has no dopants, trapped charge or holes. In the undepleted part the vertical field vanishes, so electrons balance the bound charge. The magnitude of their charge per area is a xm s² + b xm² s⁴.
-/

open Real

namespace BoundAndMobileChargeInA

/-- For the parabolic grade, minus the derivative of the polarisation with respect to height is the bound charge density 2 a xm z/D² + 4 b xm² z³/D⁴. -/
theorem bound_density_eq_neg_deriv_polarisation (z D xm a b Pzero rhog : ℝ) (hz : 0 < z) (hD : 0 < D) (hxm : 0 < xm) (ha : 0 < a)
    (hb : 0 < b) (hPzero : 0 < Pzero)
    (erhog : rhog = 2 * a * xm * z / D ^ 2 + 4 * b * xm ^ 2 * z ^ 3 / D ^ 4) :
    -deriv (fun z ↦ Pzero - a * (xm * (z / D) ^ 2) - b * (xm * (z / D) ^ 2) ^ 2) z = rhog := by
  subst erhog
  have hder : HasDerivAt (fun z ↦ Pzero - a * (xm * (z / D) ^ 2) - b * (xm * (z / D) ^ 2) ^ 2) _ z :=
    ((((((hasDerivAt_id' _).div_const D).fun_pow 2).const_mul xm).const_mul a).const_sub Pzero).fun_sub ((((((hasDerivAt_id' _).div_const D).fun_pow 2).const_mul xm).fun_pow 2).const_mul b)
  rw [hder.deriv]
  ring

/-- Minus the derivative of the polarisation with respect to composition, times the composition gradient at height z, equals the bound charge density rhog. -/
theorem bound_density_from_composition_gradient (z D xm a b Pzero rhog xg : ℝ) (hz : 0 < z) (hD : 0 < D) (hxm : 0 < xm) (ha : 0 < a)
    (hb : 0 < b) (hPzero : 0 < Pzero)
    (erhog : rhog = 2 * a * xm * z / D ^ 2 + 4 * b * xm ^ 2 * z ^ 3 / D ^ 4)
    (exg : xg = xm * (z / D) ^ 2) :
    (-deriv (fun x ↦ Pzero - a * x - b * x ^ 2) xg) * deriv (fun z ↦ xm * (z / D) ^ 2) z = rhog := by
  subst exg erhog
  have hder1 : HasDerivAt (fun x ↦ Pzero - a * x - b * x ^ 2) _ (xm * (z / D) ^ 2) :=
    (((hasDerivAt_id' _).const_mul a).const_sub Pzero).fun_sub (((hasDerivAt_id' _).fun_pow 2).const_mul b)
  have hder2 : HasDerivAt (fun z ↦ xm * (z / D) ^ 2) _ z :=
    (((hasDerivAt_id' _).div_const D).fun_pow 2).const_mul xm
  rw [hder1.deriv, hder2.deriv]
  ring

/-- The expression for the electron charge per area is zero when the depletion length equals the layer thickness. -/
theorem mobile_charge_zero_at_full_depletion (D xm a b : ℝ) (hD : 0 < D) (hxm : 0 < xm) (ha : 0 < a) (hb : 0 < b) :
    a * xm * (1 - D / D) ^ 2 + b * xm ^ 2 * (1 - D / D) ^ 4 = 0 := by
  field_simp
  ring

/-- The derivative of the magnitude of the electron charge per area with respect to the depletion length is minus the bound charge density at the depletion edge, at height D − W. -/
theorem deriv_mobile_charge_eq_neg_bound_density_at_edge (D W xm a b : ℝ) (hD : 0 < D) (hW : 0 < W) (hxm : 0 < xm) (ha : 0 < a) (hb : 0 < b) :
    deriv (fun W ↦ a * xm * (1 - W / D) ^ 2 + b * xm ^ 2 * (1 - W / D) ^ 4) W = -(2 * a * xm * (D - W) / D ^ 2 + 4 * b * xm ^ 2 * (D - W) ^ 3 / D ^ 4) := by
  have hder : HasDerivAt (fun W ↦ a * xm * (1 - W / D) ^ 2 + b * xm ^ 2 * (1 - W / D) ^ 4) _ W :=
    (((((hasDerivAt_id' _).div_const D).const_sub 1).fun_pow 2).const_mul (a * xm)).fun_add (((((hasDerivAt_id' _).div_const D).const_sub 1).fun_pow 4).const_mul (b * xm ^ 2))
  rw [hder.deriv]
  grind

/-- The bound charge per area of the whole layer, divided by the magnitude of the electron charge per area, equals (1 + β)/(s² (1 + β s²)) with β = b xm/a. -/
theorem total_bound_to_mobile_charge_ratio (xm a b s : ℝ) (hxm : 0 < xm) (ha : 0 < a) (hb : 0 < b) (hs : 0 < s) :
    (a * xm + b * xm ^ 2) / (a * xm * s ^ 2 + b * xm ^ 2 * s ^ 4) = (1 + b * xm / a) / (s ^ 2 * (1 + b * xm * s ^ 2 / a)) := by
  field_simp

end BoundAndMobileChargeInA
